import Mathlib

/-!
# Precursor depletion in a hot-wall deposition tube with gas expansion

A precursor gas flows through a hot-wall tube in steady plug flow and deposits a solid on the surfaces. The gas is ideal, with uniform temperature and pressure, and the surface reaction is first order in the precursor concentration, with the same rate constant k everywhere. There is no gas-phase reaction.

X is the conversion, the fraction of the fed precursor consumed between the inlet and a given position. e is the precursor mole fraction in the feed times the net change in moles of gas per mole of precursor consumed; e > 0 means that the gas expands.

The deposition rate relative to the inlet is r = (1 − X)/(1 + eX). The dimensionless area is θ = kA/Q₀, where A is the reacting area upstream and Q₀ the volumetric feed rate at reactor temperature and pressure. The conversion obeys dX/dθ = r, with X = 0 at the inlet.
-/

open Real

namespace PrecursorDepletionInAHotWall

/-- For undiluted disilane reacting by Si₂H₆ → 2 Si + 3 H₂, the 1 − X moles of disilane left and the 3X moles of hydrogen formed per mole fed add up to 1 + 2X moles of gas. -/
theorem total_gas_moles_per_mole_disilane_fed (X : ℝ) (hX : 0 < X) :
    1 - X + 3 * X = 1 + 2 * X := by
  ring

/-- The derivative of −(1 + e) ln(1 − X) − eX with respect to the conversion X is (1 + eX)/(1 − X), the reciprocal of the relative deposition rate. -/
theorem deriv_depletion_law_wrt_conversion (X e : ℝ) (hX : 0 < X) (he : 0 < e) (hne : 1 - X ≠ 0) :
    deriv (fun X ↦ (-(1 + e)) * log (1 - X) - e * X) X = (1 + e * X) / (1 - X) := by
  have hder : HasDerivAt (fun X ↦ (-(1 + e)) * log (1 - X) - e * X) _ X :=
    ((((hasDerivAt_id' _).const_sub 1).log hne).const_mul (-(1 + e))).fun_sub ((hasDerivAt_id' _).const_mul e)
  rw [hder.deriv]
  field_simp
  ring

/-- The derivative of the relative deposition rate r = (1 − X)/(1 + eX) with respect to the conversion X is −(1 + e)/(1 + eX)². -/
theorem deriv_relative_rate_wrt_conversion (X e : ℝ) (hX : 0 < X) (he : 0 < e) :
    deriv (fun X ↦ (1 - X) / (1 + e * X)) X = (-(1 + e)) / (1 + e * X) ^ 2 := by
  have hder : HasDerivAt (fun X ↦ (1 - X) / (1 + e * X)) _ X :=
    ((hasDerivAt_id' _).const_sub 1).fun_div (((hasDerivAt_id' _).const_mul e).const_add 1) (by positivity)
  rw [hder.deriv]
  ring

/-- The derivative of the relative deposition rate r with respect to the conversion X, expressed through r itself, is −(1 + er)²/(1 + e). -/
theorem deriv_relative_rate_in_terms_of_rate (X e : ℝ) (hX : 0 < X) (he : 0 < e) :
    deriv (fun X ↦ (1 - X) / (1 + e * X)) X = (-(1 + e * (1 - X) / (1 + e * X)) ^ 2) / (1 + e) := by
  have hder : HasDerivAt (fun X ↦ (1 - X) / (1 + e * X)) _ X :=
    ((hasDerivAt_id' _).const_sub 1).fun_div (((hasDerivAt_id' _).const_mul e).const_add 1) (by positivity)
  rw [hder.deriv]
  field_simp
  ring

end PrecursorDepletionInAHotWall
